import Mathlib

/-!
# Reactant depletion over a wafer under a uniformly injecting showerhead

Gas enters a gap of height hs through a showerhead at uniform velocity vs and flows outward over a wafer that consumes a dilute reactant (feed concentration cs0) with first-order loss velocity ks. The flow is steady, axisymmetric and incompressible; r is radius, z height above the wafer, t time since injection. In the trajectory, rs is the injection radius; in the axial-feed profile, it is the wafer radius.

Two showerhead results are taken as given. With gas mixed across the gap and radial diffusion dropped, the concentration is cs0·vs/(vs+ks). Resolving the gap, with creeping no-slip flow, gives cs0·vs/(vs+ks·Gs) at the wafer. Here Gs = exp(−Pe/2) + Pe·∫₀¹exp(−Pe·(ζ³−ζ⁴/2))dζ, with Pe = vs·hs/D and reactant diffusivity D. Hs stands for Gs−1. The theorems treat Gs and Hs simply as positive numbers.
-/

open Real

namespace ReactantDepletionOverAWaferUnder

/-- The trajectory r(t) = rs·exp(vs·t/(2·hs)) satisfies dr/dt = vs·r/(2·hs), the gap-averaged radial velocity under the showerhead. -/
theorem exponential_trajectory_moves_at_mean_radial_velocity (t hs vs rs : ℝ) (ht : 0 < t) (hhs : 0 < hs) (hvs : 0 < vs) (hrs : 0 < rs) :
    deriv (fun t ↦ rs * exp (vs * t / (2 * hs))) t = vs * rs * exp (vs * t / (2 * hs)) / (2 * hs) := by
  have hder : HasDerivAt (fun t ↦ rs * exp (vs * t / (2 * hs))) _ t :=
    (((hasDerivAt_id' _).const_mul vs).div_const (2 * hs)).exp.const_mul rs
  rw [hder.deriv]
  ring

/-- The profile c(r) = cs0·exp(−ks·r²/(vs·rs²)) satisfies Q·dc/dr = −2π·r·ks·c for r > 0. This is the mixed-gap reactant balance, without radial diffusion, when the total flow Q = π·rs²·vs is fed on the axis instead of through the showerhead. -/
theorem gaussian_profile_satisfies_axial_feed_balance (r vs ks cs0 rs : ℝ) (hr : 0 < r) (hvs : 0 < vs) (hks : 0 < ks) (hcs0 : 0 < cs0)
    (hrs : 0 < rs) :
    π * rs ^ 2 * vs * deriv (fun r ↦ cs0 * exp ((-ks) * r ^ 2 / (vs * rs ^ 2))) r = (-2) * π * r * ks * cs0 * exp ((-ks) * r ^ 2 / (vs * rs ^ 2)) := by
  have hder : HasDerivAt (fun r ↦ cs0 * exp ((-ks) * r ^ 2 / (vs * rs ^ 2))) _ r :=
    ((((hasDerivAt_id' _).fun_pow 2).const_mul (-ks)).div_const (vs * rs ^ 2)).exp.const_mul cs0
  rw [hder.deriv]
  field_simp
  ring

/-- With ζ = z/hs, the radial velocity u_r = 3·vs·r·ζ·(1 − ζ)/hs and the vertical velocity u_z = −vs·(3ζ² − 2ζ³) satisfy the continuity equation (1/r)·∂(r·u_r)/∂r = −∂u_z/∂z. -/
theorem creeping_flow_satisfies_continuity (r z hs vs : ℝ) (hr : 0 < r) (hz : 0 < z) (hhs : 0 < hs) (hvs : 0 < vs) :
    deriv (fun r ↦ r * (3 * vs * r * (z / hs) * (1 - z / hs) / hs)) r / r = -deriv (fun z ↦ (-vs) * (3 * (z / hs) ^ 2 - 2 * (z / hs) ^ 3)) z := by
  have hder1 : HasDerivAt (fun r ↦ r * (3 * vs * r * (z / hs) * (1 - z / hs) / hs)) _ r :=
    (hasDerivAt_id' _).fun_mul (((((hasDerivAt_id' _).const_mul (3 * vs)).mul_const (z / hs)).mul_const (1 - z / hs)).div_const hs)
  have hder2 : HasDerivAt (fun z ↦ (-vs) * (3 * (z / hs) ^ 2 - 2 * (z / hs) ^ 3)) _ z :=
    (((((hasDerivAt_id' _).div_const hs).fun_pow 2).const_mul 3).fun_sub ((((hasDerivAt_id' _).div_const hs).fun_pow 3).const_mul 2)).const_mul (-vs)
  rw [hder1.deriv, hder2.deriv]
  grind

/-- The mixed-gap concentration divided by the resolved-gap concentration at the wafer equals 1 + ks·(Gs − 1)/(vs + ks). -/
theorem ratio_of_mixed_to_resolved_wafer_concentration (vs ks Gs : ℝ) (hvs : 0 < vs) (hks : 0 < ks) (hGs : 0 < Gs) :
    vs / (vs + ks) / (vs / (vs + ks * Gs)) = 1 + ks * (Gs - 1) / (vs + ks) := by
  field_simp
  ring

/-- The unconsumed fraction of the feed in the resolved gap, 1 − ks/(vs + ks·(1 + Hs)), equals vs/(vs + k_eff). Here 1/k_eff = 1/ks + Hs/vs is the surface resistance in series with a transport resistance. -/
theorem unconsumed_fraction_has_series_resistance_form (vs ks Hs : ℝ) (hvs : 0 < vs) (hks : 0 < ks) (hHs : 0 < Hs) :
    1 - ks / (vs + ks * (1 + Hs)) = vs / (vs + 1 / (1 / ks + Hs / vs)) := by
  field_simp
  ring

end ReactantDepletionOverAWaferUnder
